import Mathlib

/-!
# Section area of a pinned solder bead and its value at the bulging threshold

An infinitely long bead of molten solder rests on a copper trace. Its surface tension is uniform, and gravity and reaction with the copper are omitted. Both contact lines are pinned a distance ww apart. The edge angle th, in radians, is measured through the liquid from the plane of the trace (0 < th < π).

By the Young–Laplace law, the section of a uniform bead is bounded by a circular arc and has area A = ww²(th − sin th cos th)/(4 sin² th). Its derivative with respect to th is ww²(sin th − th cos th)/(2 sin³ th). The excess pressure, proportional to sin th, is greatest at th = π/2, the threshold beyond which the bead bulges. These relations are taken as given; the theorems verify two calculus and algebra steps concerning the area.
-/

open Real

namespace SectionAreaOfAPinnedSolder

/-- For a positive edge angle th, the factor sin th − th cos th, which appears in dA/dth, has derivative th sin th with respect to th. -/
theorem deriv_of_area_slope_factor (th : ℝ) (hth : 0 < th) :
    deriv (fun th ↦ sin th - th * cos th) th = th * sin th := by
  have hder : HasDerivAt (fun th ↦ sin th - th * cos th) _ th :=
    (hasDerivAt_id' _).sin.fun_sub ((hasDerivAt_id' _).fun_mul (hasDerivAt_id' _).cos)
  rw [hder.deriv]
  ring

/-- At the edge angle π/2, the formula for the section area of a bead of pinned width ww gives π ww²/8. -/
theorem section_area_at_right_edge_angle (ww : ℝ) (hww : 0 < ww) (hne : 4 * (sin (π / 2)) ^ 2 ≠ 0) :
    ww ^ 2 * (π / 2 - sin (π / 2) * cos (π / 2)) / (4 * (sin (π / 2)) ^ 2) = π * ww ^ 2 / 8 := by
  simp
  ring

end SectionAreaOfAPinnedSolder
